import Mathlib

/-!
# Symmetric (Löwdin) orthogonalisation of two overlapping functions

Two normalised, linearly independent functions φ₁ and φ₂ have the real overlap x = ⟨φ₁|φ₂⟩, so their overlap matrix is S = [[1, x], [x, 1]], with eigenvalues 1 ± x. Symmetric (Löwdin) orthogonalisation turns them into an orthonormal pair by means of the positive definite inverse square root S^(−1/2) = [[a2, b2], [b2, a2]]. Its diagonal element is a2 = (1/√(1 + x) + 1/√(1 − x))/2 and its off-diagonal element is b2 = (1/√(1 + x) − 1/√(1 − x))/2; the 2 in these names does not denote a square. Both expressions are taken as premises. The further hypotheses x > 0, √(1 − x) ≠ 0 and 1 − x² ≠ 0 amount to 0 < x < 1.
-/

open Real

namespace SymmetricLWdinOrthogonalisationOfTwo

/-- For an overlap 0 < x < 1, the squares of the diagonal and off-diagonal elements of S^(−1/2) add up to a2² + b2² = 1/(1 − x²). -/
theorem lowdin_coefficients_sum_of_squares (x a2 b2 : ℝ) (hx : 0 < x) (hne : √(1 - x) ≠ 0) (hne1 : 1 - x ^ 2 ≠ 0)
    (ea2 : a2 = (1 / √(1 + x) + 1 / √(1 - x)) / 2)
    (eb2 : b2 = (1 / √(1 + x) - 1 / √(1 - x)) / 2) :
    a2 ^ 2 + b2 ^ 2 = 1 / (1 - x ^ 2) := by
  subst eb2 ea2
  grind

/-- For an overlap 0 < x < 1, twice the product of the diagonal and off-diagonal elements of S^(−1/2) is 2·a2·b2 = −x/(1 − x²). -/
theorem lowdin_coefficients_twice_product (x a2 b2 : ℝ) (hx : 0 < x) (hne : √(1 - x) ≠ 0) (hne1 : 1 - x ^ 2 ≠ 0)
    (ea2 : a2 = (1 / √(1 + x) + 1 / √(1 - x)) / 2)
    (eb2 : b2 = (1 / √(1 + x) - 1 / √(1 - x)) / 2) :
    2 * a2 * b2 = (-x) / (1 - x ^ 2) := by
  subst eb2 ea2
  grind

end SymmetricLWdinOrthogonalisationOfTwo
